import Mathlib

/-!
# Derivatives of the bivariational functional for a non-symmetric 2×2 matrix

The bivariational functional of an operator H, which need not be Hermitian, is E = ⟨L|H|R⟩/⟨L|R⟩, where the bra ⟨L| and the ket |R⟩ are varied independently. Here H is one particular real, non-symmetric 2×2 matrix, with first row (1, 2) and second row (3, 5). The bra has components x and y, and the ket has components u and v. All four are taken to be positive real numbers, so the overlap is nonzero. The symbol den is the overlap ⟨L|R⟩ = xu + yv, and num is the matrix element ⟨L|H|R⟩ = x(u + 2v) + y(3u + 5v), so that num/den is the value of E. The first component of H|R⟩ is u + 2v, and the first component of ⟨L|H is x + 3y. Each derivative is taken with the other three components held fixed.
-/

open Real

namespace DerivativesOfTheBivariationalFunctionalFor

/-- For this matrix, the derivative of E with respect to the first bra component x equals the first component of (H − E)|R⟩, namely u + 2v − Eu, divided by the overlap ⟨L|R⟩. -/
theorem bra_derivative_eq_ket_residual_div_overlap (x y u v den num : ℝ) (hx : 0 < x) (hy : 0 < y) (hu : 0 < u) (hv : 0 < v)
    (eden : den = x * u + y * v) (enum : num = x * (u + 2 * v) + y * (3 * u + 5 * v)) :
    deriv (fun x ↦ (x * (u + 2 * v) + y * (3 * u + 5 * v)) / (x * u + y * v)) x = (u + 2 * v - num / den * u) / den := by
  subst enum eden
  have hder : HasDerivAt (fun x ↦ (x * (u + 2 * v) + y * (3 * u + 5 * v)) / (x * u + y * v)) _ x :=
    (((hasDerivAt_id' _).mul_const (u + 2 * v)).add_const (y * (3 * u + 5 * v))).fun_div (((hasDerivAt_id' _).mul_const u).add_const (y * v)) (by positivity)
  rw [hder.deriv]
  field_simp

/-- For this matrix, the derivative of E with respect to the first ket component u equals the first component of ⟨L|(H − E), namely x + 3y − Ex, divided by the overlap ⟨L|R⟩. -/
theorem ket_derivative_eq_bra_residual_div_overlap (x y u v den num : ℝ) (hx : 0 < x) (hy : 0 < y) (hu : 0 < u) (hv : 0 < v)
    (eden : den = x * u + y * v) (enum : num = x * (u + 2 * v) + y * (3 * u + 5 * v)) :
    deriv (fun u ↦ (x * (u + 2 * v) + y * (3 * u + 5 * v)) / (x * u + y * v)) u = (x + 3 * y - num / den * x) / den := by
  subst enum eden
  have hder : HasDerivAt (fun u ↦ (x * (u + 2 * v) + y * (3 * u + 5 * v)) / (x * u + y * v)) _ u :=
    ((((hasDerivAt_id' _).add_const (2 * v)).const_mul x).fun_add ((((hasDerivAt_id' _).const_mul 3).add_const (5 * v)).const_mul y)).fun_div (((hasDerivAt_id' _).const_mul x).add_const (y * v)) (by positivity)
  rw [hder.deriv]
  field_simp

end DerivativesOfTheBivariationalFunctionalFor
